import Mathlib

/-!
# EPR line fields of a donor with isotropic hyperfine coupling

A donor electron with spin 1/2 is coupled to its nucleus by the isotropic hyperfine term A S·I with A > 0. EPR lines are recorded at fixed frequency ν while the magnetic field B is swept. The electron g factor is isotropic, and the nuclear Zeeman term is left out.

Is is the nuclear spin quantum number, and m is the eigenvalue of I_z that labels a line at high field. q = A/(hν) is the ratio of the hyperfine constant to the photon energy. Fields are measured in units of B₀ = hν/(gμ_B), so x = B/B₀. For q(Is + 1/2) < 1, the line m lies at the positive zero of the quadratic

(1 − q²/4)x² + 2qmx + q²(Is + 1/2)² − 1,

and X is this zero in closed form.
-/

open Real

namespace EprLineFieldsOfADonor

/-- The field of the line −m minus that of the line m, in units of B₀, is 2mq/(1 − q²/4). -/
theorem paired_line_separation (q m Is X : ℝ) (hq : 0 < q) (hm : 0 < m) (hIs : 0 < Is) (hne : 1 - q ^ 2 / 4 ≠ 0)
    (eX : X = ((-q) * m + √(q ^ 2 * m ^ 2 + (1 - q ^ 2 / 4) * (1 - q ^ 2 * (Is + 1 / 2) ^ 2))) / (1 - q ^ 2 / 4)) :
    ((-q) * (-m) + √(q ^ 2 * (-m) ^ 2 + (1 - q ^ 2 / 4) * (1 - q ^ 2 * (Is + 1 / 2) ^ 2))) / (1 - q ^ 2 / 4) - X = 2 * m * q / (1 - q ^ 2 / 4) := by
  subst eX
  ring

/-- For m = −Is, the quadratic for the line field has the value (2/q − q(Is + 1/2))² at x = 2/q. -/
theorem line_quadratic_at_two_div_q_eq_sq (q Is : ℝ) (hq : 0 < q) (hIs : 0 < Is) :
    (1 - q ^ 2 / 4) * (2 / q) ^ 2 + 2 * q * (-Is) * (2 / q) + q ^ 2 * (Is + 1 / 2) ^ 2 - 1 = (2 / q - q * (Is + 1 / 2)) ^ 2 := by
  field_simp
  ring

/-- For m = −Is, the quadratic for the line field has the value −(1 − q²(Is + 1/2)/2)² at x = q(Is + 1/2). -/
theorem line_quadratic_at_q_mul_spin_add_half_eq_neg_sq (q Is : ℝ) (hq : 0 < q) (hIs : 0 < Is) :
    (1 - q ^ 2 / 4) * (q * (Is + 1 / 2)) ^ 2 + 2 * q * (-Is) * (q * (Is + 1 / 2)) + q ^ 2 * (Is + 1 / 2) ^ 2 - 1 = -(1 - q ^ 2 * (Is + 1 / 2) / 2) ^ 2 := by
  ring

end EprLineFieldsOfADonor
